import Mathlib

/-!
# Absorption of transistor glow in a light-guiding silicon layer

A glowing transistor, a steady point source, launches Rs guided photons per second, uniformly over the in-plane directions, into a laterally unbounded silicon layer of thickness t. The photons keep their in-plane direction and do not leak through the faces. They survive to in-plane distance x with probability exp(−a·x), where a is the absorption coefficient per unit in-plane distance. A pixel of area As, small compared with x and 1/a in width, lies at distance x and spans the full thickness.

The photon current through the cylinder of radius x is P = Rs·exp(−a·x), and the depth-averaged flux is Φ = P/(2πxt). The pixel absorbs S = Rs·a·As·exp(−a·x)/(2πx) photons per second. Wrongly spreading the photons over a sphere gives instead the rate Rs·a·As·t·exp(−a·x)/(4πx²). The quantities x, a, t, Rs and As are positive.
-/

open Real

namespace AbsorptionOfTransistorGlowInA

/-- The loss of photon current per unit radius, −dP/dx, multiplied by the pixel area and divided by the circumference 2πx, equals the pixel absorption rate S = Rs·a·As·exp(−a·x)/(2πx). -/
theorem pixel_rate_from_photon_current_loss (x a Rs As : ℝ) (hx : 0 < x) (ha : 0 < a) (hRs : 0 < Rs) (hAs : 0 < As) :
    (-deriv (fun x ↦ Rs * exp ((-a) * x)) x) * As / (2 * π * x) = Rs * a * As * exp ((-a) * x) / (2 * π * x) := by
  have hder : HasDerivAt (fun x ↦ Rs * exp ((-a) * x)) _ x :=
    ((hasDerivAt_id' _).const_mul (-a)).exp.const_mul Rs
  rw [hder.deriv]
  ring

/-- The radial divergence in the plane of the depth-averaged flux, (1/x)·d(xΦ)/dx, equals −a·Φ, the negative of the absorption rate per unit volume. -/
theorem guided_flux_divergence_eq_neg_absorption (x a t Rs : ℝ) (hx : 0 < x) (ha : 0 < a) (ht : 0 < t) (hRs : 0 < Rs) :
    deriv (fun x ↦ x * Rs * exp ((-a) * x) / (2 * π * x * t)) x / x = (-a) * Rs * exp ((-a) * x) / (2 * π * x * t) := by
  have hder : HasDerivAt (fun x ↦ x * Rs * exp ((-a) * x) / (2 * π * x * t)) _ x :=
    (((hasDerivAt_id' _).mul_const Rs).fun_mul ((hasDerivAt_id' _).const_mul (-a)).exp).fun_div (((hasDerivAt_id' _).const_mul (2 * π)).mul_const t) (by positivity)
  rw [hder.deriv]
  field_simp
  ring

/-- The absorption coefficient times the pixel volume As·t times the depth-averaged flux Φ equals the pixel absorption rate S, in which the thickness t does not appear. -/
theorem thickness_cancels_in_pixel_rate (x a t Rs As : ℝ) (hx : 0 < x) (ha : 0 < a) (ht : 0 < t) (hRs : 0 < Rs) (hAs : 0 < As) :
    a * As * t * Rs * exp ((-a) * x) / (2 * π * x * t) = Rs * a * As * exp ((-a) * x) / (2 * π * x) := by
  field_simp

/-- The pixel absorption rate S for guided light, divided by the rate from the wrong inverse-square law, equals 2x/t, twice the distance over the layer thickness. -/
theorem ratio_of_guided_to_inverse_square_rate (x a t Rs As : ℝ) (hx : 0 < x) (ha : 0 < a) (ht : 0 < t) (hRs : 0 < Rs) (hAs : 0 < As) :
    Rs * a * As * exp ((-a) * x) / (2 * π * x) / (Rs * a * As * t * exp ((-a) * x) / (4 * π * x ^ 2)) = 2 * x / t := by
  field_simp
  ring

end AbsorptionOfTransistorGlowInA
